import Mathlib

/-!
# Strains in a wafer bent by a thin tensile film

A uniform thin film under tension covers one face of a wafer and bends it. The wafer is a thin, linear elastic plate, isotropic or cubic with a (001) surface, and no external force acts on it. Its thickness is hs, its biaxial modulus is M, and f is the film force per unit length, positive in tension. The curvature of the free wafer is k, positive when the film side is concave.

Strains are in-plane, small and measured from the unstressed wafer. At height z above the midplane, towards the film, the strain is ε₀ − k·z, where ε₀ is the midplane strain. The force balance gives ε₀ = −f/(M·hs), and the moment balance gives k = 6·f/(M·hs²).
-/

open Real

namespace StrainsInAWaferBentBy

/-- The midplane strain −f/(M·hs) equals minus one sixth of the wafer thickness times the curvature 6·f/(M·hs²). -/
theorem midplane_strain_eq_neg_thickness_mul_curvature_div_six (hs M f : ℝ) (hhs : 0 < hs) (hM : 0 < M) (hf : 0 < f) :
    (-f) / (M * hs) = (-hs) * (6 * f / (M * hs ^ 2)) / 6 := by
  field_simp

/-- For a midplane strain of −hs·k/6, the strain at the film-side face of the free wafer, z = hs/2, is −2·hs·k/3. -/
theorem film_side_face_strain (hs k : ℝ) (hhs : 0 < hs) (hk : 0 < k) :
    (-hs) * k / 6 - k * hs / 2 = (-2) * hs * k / 3 := by
  ring

/-- For the same midplane strain, the strain at the face opposite the film, z = −hs/2, is hs·k/3 in the free wafer. -/
theorem opposite_face_strain (hs k : ℝ) (hhs : 0 < hs) (hk : 0 < k) :
    (-hs) * k / 6 + k * hs / 2 = hs * k / 3 := by
  ring

end StrainsInAWaferBentBy
